import Mathlib

/-!
# Survival of the amorphous phase in a film crystallising from one interface

An amorphous HfO₂ film crystallises from nuclei that form at its flat lower interface, with constant rate J per unit area of amorphous interface and unit time. Crystals start at zero size and grow at constant speed v in every open direction. The film is wholly amorphous at time 0 and laterally unbounded.

A point at height z above the interface is considered at time t > z/v. A nucleus formed at time tau ≤ t − z/v makes this point crystalline by t if it lies in a disc of area π(v²(t − tau)² − z²) on the interface. q is the probability that no such nucleus has formed up to time tau. The point is still amorphous at t with probability exp(−N), where N = πJ(v²t³/3 − z²t + 2z³/(3v)). The reduced height is u = z/(vt).
-/

open Real

namespace SurvivalOfTheAmorphousPhaseIn

/-- The explicit exponential expression for q has a derivative with respect to tau equal to −J times the disc area at tau times q. -/
theorem survival_probability_satisfies_rate_equation (J v t z tau q : ℝ) (hJ : 0 < J) (hv : 0 < v) (ht : 0 < t) (hz : 0 < z) (htau : 0 < tau)
    (eq : q = exp ((-π) * J * (v ^ 2 * (t ^ 3 - (t - tau) ^ 3) / 3 - z ^ 2 * tau))) :
    deriv (fun tau ↦ exp ((-π) * J * (v ^ 2 * (t ^ 3 - (t - tau) ^ 3) / 3 - z ^ 2 * tau))) tau = (-π) * J * (v ^ 2 * (t - tau) ^ 2 - z ^ 2) * q := by
  subst eq
  have hder : HasDerivAt (fun tau ↦ exp ((-π) * J * (v ^ 2 * (t ^ 3 - (t - tau) ^ 3) / 3 - z ^ 2 * tau))) _ tau :=
    ((((((((hasDerivAt_id' _).const_sub t).fun_pow 3).const_sub (t ^ 3)).const_mul (v ^ 2)).div_const 3).fun_sub ((hasDerivAt_id' _).const_mul (z ^ 2))).const_mul ((-π) * J)).exp
  rw [hder.deriv]
  ring

/-- At height z = uvt, the exponent N equals its interface value πJv²t³/3 times (1 − u)²(1 + 2u). -/
theorem survival_exponent_factorises_in_reduced_height (J v t u : ℝ) (hJ : 0 < J) (hv : 0 < v) (ht : 0 < t) (hu : 0 < u) :
    π * J * (v ^ 2 * t ^ 3 / 3 - (u * v * t) ^ 2 * t + 2 * (u * v * t) ^ 3 / (3 * v)) = π * J * v ^ 2 * t ^ 3 / 3 * (1 - u) ^ 2 * (1 + 2 * u) := by
  field_simp
  ring

end SurvivalOfTheAmorphousPhaseIn
